import Mathlib

/-!
# Field slope and minimum buffer thickness in a drift region with a buffer

An n-type drift region is followed by a more highly doped n-type buffer and then by the substrate. The problem is one-dimensional and stationary, all donors are ionized, and holes are left out. Electrons drift towards the substrate at the saturated speed v wherever the field is nonzero. The field magnitude peaks at the drift/buffer interface with the value f. The minimum buffer thickness is the distance over which it falls from f to zero in the buffer, ep·f/(q·b − j/v).

Here x is the distance from the body junction at the start of the drift region, d the thickness of the drift region, q the elementary charge, ep the absolute permittivity, n the electron density, a the donor density of the drift region, b the donor density of the buffer, and j the magnitude of the current density.
-/

open Real

namespace FieldSlopeAndMinimumBufferThickness

/-- In the drift region, the field magnitude f − q·(n − a)·(d − x)/ep has the derivative q·(n − a)/ep with respect to the position x. This is minus the charge density q·(a − n) divided by the permittivity. -/
theorem deriv_drift_field_magnitude_eq_neg_charge_density_div_permittivity (x d q ep n a f : ℝ) (hx : 0 < x) (hd : 0 < d) (hq : 0 < q) (hep : 0 < ep) (hn : 0 < n)
    (ha : 0 < a) (hf : 0 < f) :
    deriv (fun x ↦ f - q * (n - a) * (d - x) / ep) x = q * (n - a) / ep := by
  have hder : HasDerivAt (fun x ↦ f - q * (n - a) * (d - x) / ep) _ x :=
    ((((hasDerivAt_id' _).const_sub d).const_mul (q * (n - a))).div_const ep).const_sub f
  rw [hder.deriv]
  ring

/-- At fixed peak field, the derivative of the minimum buffer thickness with respect to the current density j is the square of this thickness divided by v·ep·f. -/
theorem deriv_min_buffer_thickness_wrt_current_density (q ep b f v j : ℝ) (hq : 0 < q) (hep : 0 < ep) (hb : 0 < b) (hf : 0 < f) (hv : 0 < v)
    (hj : 0 < j) (hne : q * b - j / v ≠ 0) :
    deriv (fun j ↦ ep * f / (q * b - j / v)) j = (ep * f / (q * b - j / v)) ^ 2 / (v * ep * f) := by
  have hder : HasDerivAt (fun j ↦ ep * f / (q * b - j / v)) _ j :=
    (hasDerivAt_const _ (ep * f)).fun_div (((hasDerivAt_id' _).div_const v).const_sub (q * b)) hne
  rw [hder.deriv]
  field_simp
  ring

end FieldSlopeAndMinimumBufferThickness
